import Mathlib

/-!
# Large-particle count in a slurry tank with a filter loop

A well-mixed tank of constant slurry volume vv feeds a filter loop without hold-up at volume flow qq, and the slurry returns to the tank. The count is the number of large particles per slurry volume: n0 at the start, Nt at time tt. The filter retains the fraction ff of the large particles reaching it, and new ones appear in the tank at the constant rate gg per tank volume and time.

For two size classes, g1 and g2 are the generation rates per tank volume, f1 and f2 the retained fractions, and c1 and c2 the steady counts in the tank. In the last theorem, particles are generated only by a pump behind the filter, which adds pp particles per volume of slurry at each passage.
-/

open Real

namespace LargeParticleCountInASlurry

/-- The count given by a steady value plus an exponentially decaying deviation satisfies the particle balance of the tank. The rate of change of the number of large particles in the tank equals the inflow from the filter minus the outflow to the loop plus the generation. -/
theorem exponential_count_satisfies_particle_balance (tt vv qq ff gg n0 Nt : ℝ) (htt : 0 < tt) (hvv : 0 < vv) (hqq : 0 < qq) (hff : 0 < ff)
    (hgg : 0 < gg) (hn0 : 0 < n0)
    (eNt : Nt = gg * vv / (qq * ff) + (n0 - gg * vv / (qq * ff)) * exp ((-qq) * ff * tt / vv)) :
    vv * deriv (fun tt ↦ gg * vv / (qq * ff) + (n0 - gg * vv / (qq * ff)) * exp ((-qq) * ff * tt / vv)) tt = qq * (1 - ff) * Nt - qq * Nt + gg * vv := by
  subst eNt
  have hder : HasDerivAt (fun tt ↦ gg * vv / (qq * ff) + (n0 - gg * vv / (qq * ff)) * exp ((-qq) * ff * tt / vv)) _ tt :=
    ((((hasDerivAt_id' _).const_mul ((-qq) * ff)).div_const vv).exp.const_mul (n0 - gg * vv / (qq * ff))).const_add (gg * vv / (qq * ff))
  rw [hder.deriv]
  field_simp
  ring

/-- At time zero, the exponential formula for the count gives the initial count n0. -/
theorem exponential_count_starts_at_initial_count (vv qq ff gg n0 : ℝ) (hvv : 0 < vv) (hqq : 0 < qq) (hff : 0 < ff) (hgg : 0 < gg)
    (hn0 : 0 < n0) :
    gg * vv / (qq * ff) + (n0 - gg * vv / (qq * ff)) * exp ((-qq) * ff * 0 / vv) = n0 := by
  norm_num

/-- For two size classes at their steady counts, the fraction of all large particles reaching the filter that is retained equals the harmonic mean of f1 and f2 weighted by the generation rates. -/
theorem steady_captured_fraction_eq_weighted_harmonic_mean (vv qq g1 g2 f1 f2 c1 c2 : ℝ) (hvv : 0 < vv) (hqq : 0 < qq) (hg1 : 0 < g1) (hg2 : 0 < g2)
    (hf1 : 0 < f1) (hf2 : 0 < f2) (ec1 : c1 = g1 * vv / (qq * f1))
    (ec2 : c2 = g2 * vv / (qq * f2)) :
    (f1 * c1 + f2 * c2) / (c1 + c2) = (g1 + g2) / (g1 / f1 + g2 / f2) := by
  subst ec2 ec1
  field_simp

/-- Slurry that leaves the tank with the count pp / ff and passes first the filter and then the pump returns with the same count. -/
theorem steady_count_reproduced_with_pump_after_filter (ff pp : ℝ) (hff : 0 < ff) (hpp : 0 < pp) :
    (1 - ff) * (pp / ff) + pp = pp / ff := by
  field_simp
  ring

end LargeParticleCountInASlurry
